import Mathlib

/-!
# Diffusiophoretic drift of a nanoparticle in a binary gas

A sphere much smaller than the mean free path drifts in an ideal binary gas of uniform temperature T and pressure. Arriving molecules have shifted Maxwellian distributions. Force balance gives the drift velocity v = Σxᵢwᵢuᵢ/Σxᵢwᵢ, with mole fractions xᵢ, mean velocities uᵢ along z, and weights wᵢ = √mᵢ·(1 + πsᵢ/8), where mᵢ is the molecular mass and sᵢ the diffusely re-emitted fraction.

Here wa = w₁, wb = w₂, rr = wa/wb, xs = x₁, Gs = −dx₁/dz, and Ds is the binary diffusion coefficient. In the Maxwellian factor, b = mᵢ/(2kT), with Boltzmann's constant k; q is a molecule's inward normal velocity and Un its species' mean inward normal velocity, both relative to the sphere. In the drift velocity, Un instead denotes the molar-average velocity x₁u₁ + x₂u₂, which vanishes in equimolar counterdiffusion.
-/

open Real

namespace DiffusiophoreticDriftOfANanoparticleIn

/-- The derivative of the shifted Maxwellian factor exp(−b(q − Un)²) with respect to the shift Un, at Un = 0, is 2bq·exp(−bq²). -/
theorem shifted_maxwellian_factor_deriv_at_zero_shift (q b : ℝ) (hq : 0 < q) (hb : 0 < b) :
    deriv (fun Un ↦ exp ((-b) * (q - Un) ^ 2)) 0 = 2 * b * q * exp ((-b) * q ^ 2) := by
  have hder : HasDerivAt (fun Un ↦ exp ((-b) * (q - Un) ^ 2)) _ 0 :=
    ((((hasDerivAt_id' _).const_sub q).fun_pow 2).const_mul (-b)).exp
  rw [hder.deriv]
  ring

/-- With Fick's expressions x₁u₁ = xs·Un + Ds·Gs and x₂u₂ = (1 − xs)·Un − Ds·Gs inserted, the weighted mean of the species velocities equals the molar-average velocity Un plus Ds·Gs·(wa − wb)/(xs·wa + (1 − xs)·wb). -/
theorem drift_velocity_eq_molar_average_plus_diffusive_term (wa wb Ds Gs Un xs : ℝ) (hwa : 0 < wa) (hwb : 0 < wb) (hDs : 0 < Ds) (hGs : 0 < Gs)
    (hxs : 0 < xs) (hne : xs * wa + (1 - xs) * wb ≠ 0) :
    (wa * (xs * Un + Ds * Gs) + wb * ((1 - xs) * Un - Ds * Gs)) / (xs * wa + (1 - xs) * wb) = Un + Ds * Gs * (wa - wb) / (xs * wa + (1 - xs) * wb) := by
  grind

/-- At fixed composition, the scaled equimolar drift velocity v/(Ds·Gs) = (rr − 1)/(1 + xs·(rr − 1)) has the derivative 1/(1 + xs·(rr − 1))² with respect to the weight ratio rr. -/
theorem scaled_drift_velocity_deriv_weight_ratio (rr xs : ℝ) (hrr : 0 < rr) (hxs : 0 < xs) (hne : 1 + xs * (rr - 1) ≠ 0)
    (hne1 : (1 + xs * (rr - 1)) ^ 2 ≠ 0) :
    deriv (fun rr ↦ (rr - 1) / (1 + xs * (rr - 1))) rr = 1 / (1 + xs * (rr - 1)) ^ 2 := by
  have hder : HasDerivAt (fun rr ↦ (rr - 1) / (1 + xs * (rr - 1))) _ rr :=
    ((hasDerivAt_id' _).sub_const 1).fun_div ((((hasDerivAt_id' _).sub_const 1).const_mul xs).const_add 1) hne
  rw [hder.deriv]
  ring

/-- The equimolar drift velocity v = Ds·Gs·(wa − wb)/(xs·wa + (1 − xs)·wb) satisfies −Gs·dv/dxs = v²/Ds, with Ds, Gs and the weights held fixed. For a linear composition profile, the left side is dv/dz. -/
theorem drift_velocity_gradient_eq_square_over_diffusion_coefficient (wa wb Ds Gs xs : ℝ) (hwa : 0 < wa) (hwb : 0 < wb) (hDs : 0 < Ds) (hGs : 0 < Gs)
    (hxs : 0 < xs) (hne : xs * wa + (1 - xs) * wb ≠ 0) :
    (-Gs) * deriv (fun xs ↦ Ds * Gs * (wa - wb) / (xs * wa + (1 - xs) * wb)) xs = (Ds * Gs * (wa - wb) / (xs * wa + (1 - xs) * wb)) ^ 2 / Ds := by
  have hder : HasDerivAt (fun xs ↦ Ds * Gs * (wa - wb) / (xs * wa + (1 - xs) * wb)) _ xs :=
    (hasDerivAt_const _ (Ds * Gs * (wa - wb))).fun_div (((hasDerivAt_id' _).mul_const wa).fun_add (((hasDerivAt_id' _).const_sub 1).mul_const wb)) hne
  rw [hder.deriv]
  field_simp
  ring

end DiffusiophoreticDriftOfANanoparticleIn
